import Mathlib

/-!
# Avalanche thresholds of parallel superconducting nanowires with leakage to the load

A bundle of n parallel superconducting nanowires (each with kinetic inductance Lk and switching current I_sw; no mutual inductance), in series with an inductor lam·Lk, is connected across an ideal current source I_b and load resistance Rl. Initially each carries I_b/n. One fires and has resistance r until it heals. It carries current x, the load y, and each of the ms = n−1 others j = (I_b−x−y)/ms; xd, yd, jd are their time derivatives. Ds = n·lam+1. In a short, strong resistive pulse, xs = x/I_b decays in time t with time constant tau, and the fraction fs = 1/(ms·lam+1) of the fired wire's current leaks to the load. The others switch (cascade) when j > I_sw. The thresholds of the reduced bias I_b/(n·I_sw) are b0s = ms/n (leak-free), b0s/(1−fs/n) (prompt cascade) and bds (delayed cascade, after healing).
-/

open Real

namespace AvalancheThresholdsOfParallelSuperconductingNanowires

/-- The coupled equations Ds·Lk·xd = −r·x/fs + Rl·y and Ds·Lk·yd = r·x − n·Rl·y, with current conservation, imply that the voltage across the fired wire equals that across each other wire: Lk·xd + r·x = Lk·jd. -/
theorem coupled_equations_satisfy_wire_loop_law (n lam Lk r Rl x y ms Ds fs xd yd jd : ℝ) (hn : 0 < n) (hlam : 0 < lam) (hLk : 0 < Lk)
    (hr : 0 < r) (hRl : 0 < Rl) (hx : 0 < x) (hy : 0 < y) (hne : ms * lam + 1 ≠ 0)
    (hne1 : fs ≠ 0) (hne2 : ms ≠ 0) (ems : ms = n - 1) (eDs : Ds = n * lam + 1)
    (efs : fs = 1 / (ms * lam + 1)) (exd : xd = ((-r) * x / fs + Rl * y) / (Ds * Lk))
    (eyd : yd = (r * x - n * Rl * y) / (Ds * Lk)) (ejd : jd = (-(xd + yd)) / ms) :
    Lk * xd + r * x = Lk * jd := by
  subst ejd eyd exd efs eDs ems
  field_simp
  ring

/-- The same coupled equations, with current conservation, imply Kirchhoff's voltage law for the loop through an unfired wire, the series inductor and the load: Lk·jd − lam·Lk·yd = Rl·y. -/
theorem coupled_equations_satisfy_load_loop_law (n lam Lk r Rl x y ms Ds fs xd yd jd : ℝ) (hn : 0 < n) (hlam : 0 < lam) (hLk : 0 < Lk)
    (hr : 0 < r) (hRl : 0 < Rl) (hx : 0 < x) (hy : 0 < y) (hne : ms * lam + 1 ≠ 0)
    (hne1 : fs ≠ 0) (hne2 : ms ≠ 0) (ems : ms = n - 1) (eDs : Ds = n * lam + 1)
    (efs : fs = 1 / (ms * lam + 1)) (exd : xd = ((-r) * x / fs + Rl * y) / (Ds * Lk))
    (eyd : yd = (r * x - n * Rl * y) / (Ds * Lk)) (ejd : jd = (-(xd + yd)) / ms) :
    Lk * jd - lam * Lk * yd = Rl * y := by
  subst ejd eyd exd efs eDs ems
  field_simp
  ring

/-- With currents in units of I_b and tau = fs·Ds·Lk/r, the pulse currents xs = exp(−t/tau)/n and y = fs·(1/n − xs) satisfy Ds·Lk·dy/dt = r·xs, the load-current equation without its Rl term. -/
theorem pulse_solution_satisfies_load_current_equation (n lam Lk r t Ds ms fs tau xs : ℝ) (hn : 0 < n) (hlam : 0 < lam) (hLk : 0 < Lk)
    (hr : 0 < r) (ht : 0 < t) (hne : ms * lam + 1 ≠ 0) (hne1 : tau ≠ 0)
    (hne2 : (n - 1) * lam + 1 ≠ 0)
    (hne3 : 1 / ((n - 1) * lam + 1) * (n * lam + 1) * Lk / r ≠ 0) (eDs : Ds = n * lam + 1)
    (ems : ms = n - 1) (efs : fs = 1 / (ms * lam + 1)) (etau : tau = fs * Ds * Lk / r)
    (exs : xs = exp ((-t) / tau) / n) :
    Ds * Lk * deriv (fun t ↦ 1 / ((n - 1) * lam + 1) * (1 / n - exp ((-t) / (1 / ((n - 1) * lam + 1) * (n * lam + 1) * Lk / r)) / n)) t = r * xs := by
  subst exs etau efs ems eDs
  have hder : HasDerivAt (fun t ↦ 1 / ((n - 1) * lam + 1) * (1 / n - exp ((-t) / (1 / ((n - 1) * lam + 1) * (n * lam + 1) * Lk / r)) / n)) _ t :=
    ((((hasDerivAt_id' _).fun_neg.div_const (1 / ((n - 1) * lam + 1) * (n * lam + 1) * Lk / r)).exp.div_const n).const_sub (1 / n)).const_mul (1 / ((n - 1) * lam + 1))
  rw [hder.deriv]
  grind

/-- Without the series inductor (lam = 0), the prompt threshold b0s/(1 − fs/n) equals 1. -/
theorem prompt_threshold_eq_one_without_series_inductor (n : ℝ) (hn : 0 < n) (hne : 1 - 1 / ((n - 1) * 0 + 1) / n ≠ 0)
    (hne1 : (n - 1) * 0 + 1 ≠ 0) :
    (n - 1) / n / (1 - 1 / ((n - 1) * 0 + 1) / n) = 1 := by
  grind

/-- After healing (r = 0), the coupled equations give the rate of change −(xd + yd)/(n − 1) of the current in each unfired wire as Rl·y/(Ds·Lk). -/
theorem unfired_wire_current_rate_after_healing (n lam Lk Rl x y Ds : ℝ) (hn : 0 < n) (hlam : 0 < lam) (hLk : 0 < Lk) (hRl : 0 < Rl)
    (hx : 0 < x) (hy : 0 < y) (hne : n - 1 ≠ 0) (hne1 : 1 / ((n - 1) * lam + 1) ≠ 0)
    (hne2 : (n - 1) * lam + 1 ≠ 0) (eDs : Ds = n * lam + 1) :
    (-(((-0) * x / (1 / ((n - 1) * lam + 1)) + Rl * y) / ((n * lam + 1) * Lk) + (0 * x - n * Rl * y) / ((n * lam + 1) * Lk))) / (n - 1) = Rl * y / (Ds * Lk) := by
  subst eDs
  field_simp
  ring

/-- After healing (r = 0), the coupled equations give the same rate of change for the current in the healed wire as for that in each unfired wire. -/
theorem healed_and_unfired_wire_current_rates_equal (n lam Lk Rl x y : ℝ) (hn : 0 < n) (hlam : 0 < lam) (hLk : 0 < Lk) (hRl : 0 < Rl)
    (hx : 0 < x) (hy : 0 < y) (hne : 1 / ((n - 1) * lam + 1) ≠ 0)
    (hne1 : (n - 1) * lam + 1 ≠ 0) (hne2 : n - 1 ≠ 0) :
    ((-0) * x / (1 / ((n - 1) * lam + 1)) + Rl * y) / ((n * lam + 1) * Lk) = (-(((-0) * x / (1 / ((n - 1) * lam + 1)) + Rl * y) / ((n * lam + 1) * Lk) + (0 * x - n * Rl * y) / ((n * lam + 1) * Lk))) / (n - 1) := by
  field_simp
  ring

/-- Take the final current of an unfired wire, in units of I_b, as its value just after the pulse, (1 − fs/n)/ms, plus its share fs/n² of the leaked current. The reduced bias at which this current equals I_sw is bds = b0s/(1 − fs/n²). -/
theorem delayed_threshold_from_returned_current (n lam ms b0s fs bds : ℝ) (hn : 0 < n) (hlam : 0 < lam) (hne : ms * lam + 1 ≠ 0)
    (hne1 : 1 - fs / n ^ 2 ≠ 0) (hne2 : n * ((1 - fs / n) / ms + fs / n ^ 2) ≠ 0)
    (hne3 : ms ≠ 0) (ems : ms = n - 1) (eb0s : b0s = ms / n) (efs : fs = 1 / (ms * lam + 1))
    (ebds : bds = b0s / (1 - fs / n ^ 2)) :
    1 / (n * ((1 - fs / n) / ms + fs / n ^ 2)) = bds := by
  subst ebds efs eb0s ems
  field_simp
  ring

/-- For three wires, the prompt threshold b0s/(1 − fs/n) equals (2·lam + 1)/(3·lam + 1). -/
theorem prompt_threshold_three_wires (lam : ℝ) (hlam : 0 < lam) (hne : 1 - 1 / ((3 - 1) * lam + 1) / 3 ≠ 0)
    (hne1 : (3 - 1) * lam + 1 ≠ 0) :
    (3 - 1) / 3 / (1 - 1 / ((3 - 1) * lam + 1) / 3) = (2 * lam + 1) / (3 * lam + 1) := by
  grind

/-- For three wires, the delayed threshold b0s/(1 − fs/n²) equals 3·(2·lam + 1)/(9·lam + 4). -/
theorem delayed_threshold_three_wires (lam : ℝ) (hlam : 0 < lam) (hne : 1 - 1 / ((3 - 1) * lam + 1) / 3 ^ 2 ≠ 0)
    (hne1 : (3 - 1) * lam + 1 ≠ 0) :
    (3 - 1) / 3 / (1 - 1 / ((3 - 1) * lam + 1) / 3 ^ 2) = 3 * (2 * lam + 1) / (9 * lam + 4) := by
  grind

end AvalancheThresholdsOfParallelSuperconductingNanowires
